import Mathlib

/-!
# Closing of voids between bonded metal pads by boundary diffusion

Two rigid metal pads are bonded along a plane with periodic empty cylindrical voids of radius rs and surface tension Gs. Atoms diffuse into the voids along bonded strips of half-width Ls; the period is 2(Ls+rs). Vs is the pads' approach speed, Ss the external pressure, x the distance from a strip's centre. Ks = ΩδD_b/kT, with atomic volume Ω, boundary thickness δ, boundary diffusivity D_b and thermal energy kT. Currents and powers are per unit void length. The volume current is −Ks·dP/dx, where P is the normal pressure on the strip, with edge value Ps.

For void closing, the premises are: mean pressure p = ((Ls+rs)Ss+Gs)/Ls (force balance), edge pressure p₀ = −Gs/rs (Gibbs–Thomson) in place of Ps, speed Vs = 3Ks(p−p₀)/Ls², and loss of void cross-section at the rate 2(Ls+rs)Vs. The theorems take all their variables positive.
-/

open Real

namespace ClosingOfVoidsBetweenBondedMetal

/-- For the parabolic pressure P = Ps + Vs(Ls² − x²)/(2Ks) with positive edge value Ps, the volume current −Ks·dP/dx at x > 0 equals Vs·x. -/
theorem parabolic_pressure_gives_linear_volume_current (x Ls Ks Vs Ps : ℝ) (hx : 0 < x) (hLs : 0 < Ls) (hKs : 0 < Ks) (hVs : 0 < Vs)
    (hPs : 0 < Ps) :
    (-Ks) * deriv (fun x ↦ Ps + Vs * (Ls ^ 2 - x ^ 2) / (2 * Ks)) x = Vs * x := by
  have hder : HasDerivAt (fun x ↦ Ps + Vs * (Ls ^ 2 - x ^ 2) / (2 * Ks)) _ x :=
    (((((hasDerivAt_id' _).fun_pow 2).const_sub (Ls ^ 2)).const_mul Vs).div_const (2 * Ks)).const_add Ps
  rw [hder.deriv]
  field_simp
  ring

/-- The mean pressure on the strip exceeds the edge pressure −Gs/rs by ((Ls+rs)/Ls)(Ss + Gs/rs). -/
theorem mean_pressure_excess_over_edge_pressure (Ls rs Ss Gs : ℝ) (hLs : 0 < Ls) (hrs : 0 < rs) (hSs : 0 < Ss) (hGs : 0 < Gs) :
    ((Ls + rs) * Ss + Gs) / Ls + Gs / rs = (Ls + rs) / Ls * (Ss + Gs / rs) := by
  field_simp
  ring

/-- The power 2Ls(p−p₀)Vs supplied by the excess pressure equals the power 2(Ls+rs)Ss·Vs of the external load on one period plus the rate at which a circular void releases surface energy when its cross-section shrinks at the rate 2(Ls+rs)Vs. -/
theorem excess_pressure_power_eq_load_power_plus_surface_energy_release (Ls Vs rs Ss Gs : ℝ) (hLs : 0 < Ls) (hVs : 0 < Vs) (hrs : 0 < rs) (hSs : 0 < Ss)
    (hGs : 0 < Gs) (hne : deriv (fun rs ↦ π * rs ^ 2) rs ≠ 0) :
    2 * Ls * (((Ls + rs) * Ss + Gs) / Ls + Gs / rs) * Vs = 2 * (Ls + rs) * Ss * Vs + Gs * deriv (fun rs ↦ 2 * π * rs) rs * 2 * (Ls + rs) * Vs / deriv (fun rs ↦ π * rs ^ 2) rs := by
  have hder1 : HasDerivAt (fun rs ↦ 2 * π * rs) _ rs :=
    (hasDerivAt_id' _).const_mul (2 * π)
  have hder2 : HasDerivAt (fun rs ↦ π * rs ^ 2) _ rs :=
    ((hasDerivAt_id' _).fun_pow 2).const_mul π
  rw [hder1.deriv, hder2.deriv]
  field_simp
  ring

/-- With the approach speed 3Ks(p−p₀)/Ls², the rate of change of the void radius, written as the rate of change of the cross-section divided by d(π·rs²)/d(rs), equals −3Ks(Ls+rs)²(Ss·rs + Gs)/(π·rs²·Ls³). -/
theorem void_radius_rate_from_area_loss (Ls Ks rs Ss Gs : ℝ) (hLs : 0 < Ls) (hKs : 0 < Ks) (hrs : 0 < rs) (hSs : 0 < Ss)
    (hGs : 0 < Gs) (hne : deriv (fun rs ↦ π * rs ^ 2) rs ≠ 0) :
    (-2) * (Ls + rs) * (3 * Ks * (((Ls + rs) * Ss + Gs) / Ls + Gs / rs) / Ls ^ 2) / deriv (fun rs ↦ π * rs ^ 2) rs = (-3) * Ks * (Ls + rs) ^ 2 * (Ss * rs + Gs) / (π * rs ^ 2 * Ls ^ 3) := by
  have hder : HasDerivAt (fun rs ↦ π * rs ^ 2) _ rs :=
    ((hasDerivAt_id' _).fun_pow 2).const_mul π
  rw [hder.deriv]
  field_simp
  ring

end ClosingOfVoidsBetweenBondedMetal
